import Mathlib

/-!
# Resistive loss per bit in a capacitor driven by random bits without full settling

A lumped silicon modulator is modelled as a constant capacitance C, charged through a series resistance R by a source that switches between +V/2 and −V/2, so V is the full source swing. The bits are independent and equally probable, and the source holds its value for the whole bit period T. Leakage and photocurrent are taken as zero. The symbol x stands for exp(−T/(RC)), the fraction of the initial difference between capacitor and source voltage that remains at the end of a bit. The symbol v is the capacitor voltage at the start of a bit, measured from the fixed bias and taken as positive here. A bit with source value s therefore ends at the capacitor voltage x·v + (1 − x)·s, and the resistor dissipates (C/2)(s − v)²(1 − x²) during it.
-/

open Real

namespace ResistiveLossPerBitInA

/-- For a capacitor voltage v at the start of a bit, the squared voltage at its end, averaged over the two equally probable source values ±V/2, is x²v² + (1 − x)²V²/4. -/
theorem mean_square_voltage_after_one_bit (V v x : ℝ) (hV : 0 < V) (hv : 0 < v) (hx : 0 < x) :
    ((x * v + (1 - x) * V / 2) ^ 2 + (x * v - (1 - x) * V / 2) ^ 2) / 2 = x ^ 2 * v ^ 2 + (1 - x) ^ 2 * V ^ 2 / 4 := by
  ring

/-- The mean square capacitor voltage (V²/4)(1 − x)/(1 + x) is reproduced from one bit to the next. -/
theorem stationary_mean_square_voltage (V x : ℝ) (hV : 0 < V) (hx : 0 < x) :
    x ^ 2 * V ^ 2 / 4 * (1 - x) / (1 + x) + (1 - x) ^ 2 * V ^ 2 / 4 = V ^ 2 / 4 * (1 - x) / (1 + x) := by
  field_simp
  ring

/-- With the mean square capacitor voltage (V²/4)(1 − x)/(1 + x), the mean energy dissipated in the resistor per bit equals (CV²/4)(1 − x). -/
theorem mean_dissipation_per_bit_at_stationary_voltage (C V x : ℝ) (hC : 0 < C) (hV : 0 < V) (hx : 0 < x) :
    C / 2 * (V ^ 2 / 4 + V ^ 2 / 4 * (1 - x) / (1 + x)) * (1 - x ^ 2) = C * V ^ 2 / 4 * (1 - x) := by
  field_simp
  ring

end ResistiveLossPerBitInA
